import Mathlib

/-!
# Transverse field gradient below the gap of a split micromagnet

Two bars, infinitely long along y and infinitely wide, fill |x| > a, hs < z < bs. Here a is the half-gap, hs the height of their bottom faces, Ts their thickness, and bs = hs + Ts. Both have uniform magnetisation M along +x, equivalent to surface charges +M at x = −a and −M at x = a. The arctan and log expressions, taken as given, are these faces' fields B_x/(μ₀M) and B_z/(μ₀M) below the bars.

Fa is F(a) = a[1/(a² + hs²) − 1/(a² + bs²)]. The transverse gradient ∂B_z/∂x at the origin is G = μ₀M·Fa/π. Its thick-bar limit at a = hs is G∞ = μ₀M/(2π·hs). The derivative F′(a) is opposite in sign to P(a²), where P(s) = 3s² + (hs² + bs²)s − hs²bs², so P's positive root is the square of the half-gap that maximises G.
-/

open Real

namespace TransverseFieldGradientBelowTheGap

/-- The geometric factor Fa of the gradient equals (bs² − hs²)a/[(a² + hs²)(a² + bs²)]. -/
theorem gradient_factor_over_common_denominator (a hs Ts bs Fa : ℝ) (ha : 0 < a) (hhs : 0 < hs) (hTs : 0 < Ts) (ebs : bs = hs + Ts)
    (eFa : Fa = a * (1 / (a ^ 2 + hs ^ 2) - 1 / (a ^ 2 + bs ^ 2))) :
    Fa = (bs ^ 2 - hs ^ 2) * a / ((a ^ 2 + hs ^ 2) * (a ^ 2 + bs ^ 2)) := by
  subst eFa ebs
  field_simp
  ring

/-- At s = hs²/3, corresponding to the half-gap hs/√3, the polynomial P has the value 2hs²(hs² − bs²)/3. -/
theorem best_gap_polynomial_at_third_of_height_squared (hs Ts bs : ℝ) (hhs : 0 < hs) (hTs : 0 < Ts) (ebs : bs = hs + Ts) :
    3 * (hs ^ 2 / 3) ^ 2 + (hs ^ 2 + (hs + Ts) ^ 2) * (hs ^ 2 / 3) - hs ^ 2 * (hs + Ts) ^ 2 = 2 * hs ^ 2 * (hs ^ 2 - bs ^ 2) / 3 := by
  subst ebs
  ring

/-- At s = hs², corresponding to the half-gap hs, the polynomial P has the value 4hs⁴. -/
theorem best_gap_polynomial_at_height_squared (hs Ts : ℝ) (hhs : 0 < hs) (hTs : 0 < Ts) :
    3 * (hs ^ 2) ^ 2 + (hs ^ 2 + (hs + Ts) ^ 2) * hs ^ 2 - hs ^ 2 * (hs + Ts) ^ 2 = 4 * hs ^ 4 := by
  ring

/-- For the half-gap a = hs, the ratio G/G∞ = 2hs·F(hs) equals (bs² − hs²)/(bs² + hs²). -/
theorem gradient_ratio_when_half_gap_equals_height (hs Ts bs : ℝ) (hhs : 0 < hs) (hTs : 0 < Ts) (ebs : bs = hs + Ts) :
    2 * hs * (hs * (1 / (hs ^ 2 + hs ^ 2) - 1 / (hs ^ 2 + (hs + Ts) ^ 2))) = (bs ^ 2 - hs ^ 2) / (bs ^ 2 + hs ^ 2) := by
  subst ebs
  field_simp
  ring

end TransverseFieldGradientBelowTheGap
